import Mathlib

/-!
# Lowest curvature at a kink-pair saddle: gap ratios and sensitivities of the activation energy

A model dislocation string (line tension Γ, valley curvature κ) nucleates a kink pair. Its saddle has bulge height uu and activation energy E* = (8/15)·uu²·√(Γκ). The saddle's Hessian, on a grid of spacing h, has lowest eigenvalues λ₁ < λ₂; Λ bounds its spectrum above. Here l1 = λ₁, g1 = λ₂−λ₁, g2 = Λ−λ₂ and s = λ₁−σ, where σ is the shift in Davidson's preconditioner. The Chebyshev bound on Lanczos convergence uses the gap ratio γ = g1/g2.

A Lanczos run starts by displacing the central point alone; aa is its first curvature reading and bb is minus its final lowest curvature. Identifying that final curvature with the continuum eigenvalue −5κ/4 gives κ = 4·bb/5 and Γ = 3h²(aa + 8·bb/5)/π². The estimate of E* is then a constant times uu²·√((aa + 8·bb/5)·bb).
-/

open Real

namespace LowestCurvatureAtAKinkPair

/-- For λ₁ < λ₂ < Λ, the Chebyshev argument (Λ + λ₂ − 2λ)/(Λ − λ₂) takes the value 1 + 2γ at λ = λ₁. -/
theorem chebyshev_argument_at_lowest_eigenvalue (g1 g2 l1 : ℝ) (hg1 : 0 < g1) (hg2 : 0 < g2) :
    (l1 + g1 + g2 + (l1 + g1) - 2 * l1) / g2 = 1 + 2 * g1 / g2 := by
  field_simp
  ring

/-- For σ < λ₁ < λ₂ < Λ and μ(λ) = 1/(λ − σ), the gap ratio (μ(λ₁) − μ(λ₂))/(μ(λ₂) − μ(Λ)), with nonzero denominator, equals γ·(Λ − σ)/(λ₁ − σ). -/
theorem shift_inverted_gap_ratio (s g1 g2 : ℝ) (hs : 0 < s) (hg1 : 0 < g1) (hg2 : 0 < g2)
    (hne : 1 / (s + g1) - 1 / (s + g1 + g2) ≠ 0) :
    (1 / s - 1 / (s + g1)) / (1 / (s + g1) - 1 / (s + g1 + g2)) = g1 / g2 * (s + g1 + g2) / s := by
  grind

/-- For positive aa, bb and uu, the logarithm of the estimated activation energy (constant factor dropped) has derivative 2/uu with respect to the bulge height uu. -/
theorem log_energy_derivative_in_bulge (aa bb uu : ℝ) (haa : 0 < aa) (hbb : 0 < bb) (huu : 0 < uu) :
    deriv (fun uu ↦ log (uu ^ 2 * √((aa + 8 * bb / 5) * bb))) uu = 2 / uu := by
  have hder : HasDerivAt (fun uu ↦ log (uu ^ 2 * √((aa + 8 * bb / 5) * bb))) _ uu :=
    (((hasDerivAt_id' _).fun_pow 2).mul_const (√((aa + 8 * bb / 5) * bb))).log (by positivity)
  rw [hder.deriv]
  field_simp
  ring

/-- For positive aa, bb and uu, the logarithm of the estimated activation energy (constant factor dropped) has derivative 1/(2(aa + 8·bb/5)) with respect to the first curvature reading aa. -/
theorem log_energy_derivative_in_first_reading (aa bb uu : ℝ) (haa : 0 < aa) (hbb : 0 < bb) (huu : 0 < uu) :
    deriv (fun aa ↦ log (uu ^ 2 * √((aa + 8 * bb / 5) * bb))) aa = 1 / (2 * (aa + 8 * bb / 5)) := by
  have hder : HasDerivAt (fun aa ↦ log (uu ^ 2 * √((aa + 8 * bb / 5) * bb))) _ aa :=
    (((((hasDerivAt_id' _).add_const (8 * bb / 5)).mul_const bb).sqrt (by positivity)).const_mul (uu ^ 2)).log (by positivity)
  rw [hder.deriv]
  field_simp
  rw [Real.sq_sqrt (by positivity)]
  ring

/-- For positive aa, bb and uu, bb times the derivative with respect to bb of the logarithm of the estimated activation energy (constant factor dropped) equals (1 + f)/2, where f = (8·bb/5)/(aa + 8·bb/5). -/
theorem energy_relative_sensitivity_to_final_reading (aa bb uu : ℝ) (haa : 0 < aa) (hbb : 0 < bb) (huu : 0 < uu) :
    bb * deriv (fun bb ↦ log (uu ^ 2 * √((aa + 8 * bb / 5) * bb))) bb = (1 + 8 * bb / 5 / (aa + 8 * bb / 5)) / 2 := by
  have hder : HasDerivAt (fun bb ↦ log (uu ^ 2 * √((aa + 8 * bb / 5) * bb))) _ bb :=
    (((((((hasDerivAt_id' _).const_mul 8).div_const 5).const_add aa).fun_mul (hasDerivAt_id' _)).sqrt (by positivity)).const_mul (uu ^ 2)).log (by positivity)
  rw [hder.deriv]
  field_simp
  rw [Real.sq_sqrt (by positivity)]
  ring

end LowestCurvatureAtAKinkPair
